import Mathlib

/-!
# Viscous dissipation and layer thickness in drop impact

A spherical drop of diameter dsph hits a flat solid surface at normal incidence with speed vel and spreads to a resting disc of diameter ddisc and equal volume. The liquid has density dens, viscosity visc and surface tension tens. Only a sheared layer dissipates: across it the velocity rises linearly from zero to vel, and it has the final disc area throughout the spreading time. Its thickness is 2 dsph/√Re, with Re = dens·vel·dsph/visc, or the disc thickness if it fills the disc. The drop's kinetic and surface energies become the dissipated energy and the surface energy of the disc, side wall omitted. wn is the Weber number dens·vel²·dsph/tens, rn the Reynolds number Re, and cn the cosine of the advancing contact angle, measured through the liquid.
-/

open Real

namespace ViscousDissipationAndLayerThicknessIn

/-- The time in which a column of diameter dsph/2 and speed vel delivers the volume of the drop is 8 dsph/(3 vel). -/
theorem spreading_time_eq_volume_div_flow_rate (dsph vel : ℝ) (hdsph : 0 < dsph) (hvel : 0 < vel) :
    π * dsph ^ 3 / 6 / (vel * π * (dsph / 2) ^ 2 / 4) = 8 * dsph / (3 * vel) := by
  field_simp
  ring

/-- For a sheared layer of thickness 2 dsph/√Re and the spreading time 8 dsph/(3 vel), the dissipated energy is (π/3) dens·vel²·dsph·ddisc²/√Re. -/
theorem dissipated_energy_of_boundary_layer (dsph ddisc vel visc dens : ℝ) (hdsph : 0 < dsph) (hddisc : 0 < ddisc) (hvel : 0 < vel)
    (hvisc : 0 < visc) (hdens : 0 < dens) :
    π * visc * vel ^ 2 * ddisc ^ 2 * (8 * dsph / (3 * vel)) / (4 * (2 * dsph / √(dens * vel * dsph / visc))) = π / 3 * dens * vel ^ 2 * dsph * ddisc ^ 2 / √(dens * vel * dsph / visc) := by
  grind

/-- If the sheared layer fills the disc, the dissipated energy multiplied by 12/(π·tens·dsph²) is 12 (visc·vel/tens) times the fourth power of the spread ddisc/dsph. -/
theorem scaled_dissipation_of_full_depth_layer (dsph ddisc vel visc tens : ℝ) (hdsph : 0 < dsph) (hddisc : 0 < ddisc) (hvel : 0 < vel)
    (hvisc : 0 < visc) (htens : 0 < tens) :
    12 / (π * tens * dsph ^ 2) * π * visc * vel ^ 2 * ddisc ^ 2 * (8 * dsph / (3 * vel)) / (4 * (2 * dsph ^ 3 / (3 * ddisc ^ 2))) = 12 * (visc * vel / tens) * (ddisc / dsph) ^ 4 := by
  field_simp
  ring

/-- The disc thickness given by the energy balance minus the thickness of the boundary layer, both in units of the drop diameter, is 2(wn + 3√rn(1 − cn) − 36)/(3√rn(wn + 12)). -/
theorem disc_thickness_sub_layer_thickness (wn rn cn : ℝ) (hwn : 0 < wn) (hrn : 0 < rn) :
    2 * (3 * (1 - cn) + 4 * wn / √rn) / (3 * (wn + 12)) - 2 / √rn = 2 * (wn + 3 * √rn * (1 - cn) - 36) / (3 * √rn * (wn + 12)) := by
  field_simp
  ring

end ViscousDissipationAndLayerThicknessIn
